import Mathlib

/-!
# Steady Joule heating around a hemispherical contact

A half-space of material has a small hemispherical contact of radius a at its flat face. A total current J flows radially from the contact to a distant electrode. The resistivity rho and the thermal conductivity k are constants, and Joule heating is the sole heat source. The flat face carries neither current nor heat, the contact surface is thermally insulating, and far away the material is at ambient temperature. The distance from the centre of the hemisphere is r. In the thermal steady state, the temperature rise above ambient at r ≥ a is rho·J²/(4π²·k) · (1/(a·r) − 1/(2·r²)).
-/

open Real

namespace SteadyJouleHeatingAroundAHemispherical

/-- The derivative of the temperature rise with respect to r, multiplied by r², equals −rho·J²/(4π²·k) · (1/a − 1/r). -/
theorem r_sq_mul_deriv_temperature_rise (a r rho k J : ℝ) (ha : 0 < a) (hr : 0 < r) (hrho : 0 < rho) (hk : 0 < k) (hJ : 0 < J) :
    r ^ 2 * deriv (fun r ↦ rho * J ^ 2 / (4 * π ^ 2 * k) * (1 / (a * r) - 1 / (2 * r ^ 2))) r = (-rho) * J ^ 2 / (4 * π ^ 2 * k) * (1 / a - 1 / r) := by
  have hder : HasDerivAt (fun r ↦ rho * J ^ 2 / (4 * π ^ 2 * k) * (1 / (a * r) - 1 / (2 * r ^ 2))) _ r :=
    (((hasDerivAt_const _ 1).fun_div ((hasDerivAt_id' _).const_mul a) (by positivity)).fun_sub ((hasDerivAt_const _ 1).fun_div (((hasDerivAt_id' _).fun_pow 2).const_mul 2) (by positivity))).const_mul (rho * J ^ 2 / (4 * π ^ 2 * k))
  rw [hder.deriv]
  field_simp
  ring

/-- The derivative of the temperature rise with respect to r is zero at the contact surface r = a. -/
theorem deriv_temperature_rise_at_contact_eq_zero (a rho k J : ℝ) (ha : 0 < a) (hrho : 0 < rho) (hk : 0 < k) (hJ : 0 < J) :
    deriv (fun r ↦ rho * J ^ 2 / (4 * π ^ 2 * k) * (1 / (a * r) - 1 / (2 * r ^ 2))) a = 0 := by
  have hder : HasDerivAt (fun r ↦ rho * J ^ 2 / (4 * π ^ 2 * k) * (1 / (a * r) - 1 / (2 * r ^ 2))) _ a :=
    (((hasDerivAt_const _ 1).fun_div ((hasDerivAt_id' _).const_mul a) (by positivity)).fun_sub ((hasDerivAt_const _ 1).fun_div (((hasDerivAt_id' _).fun_pow 2).const_mul 2) (by positivity))).const_mul (rho * J ^ 2 / (4 * π ^ 2 * k))
  rw [hder.deriv]
  ring

/-- At the contact surface r = a, the temperature rise equals rho·J²/(8π²·k·a²). -/
theorem temperature_rise_at_contact (a rho k J : ℝ) (ha : 0 < a) (hrho : 0 < rho) (hk : 0 < k) (hJ : 0 < J) :
    rho * J ^ 2 / (4 * π ^ 2 * k) * (1 / (a * a) - 1 / (2 * a ^ 2)) = rho * J ^ 2 / (8 * π ^ 2 * k * a ^ 2) := by
  ring

end SteadyJouleHeatingAroundAHemispherical
